import Mathlib

/-!
# Codeposition of particles with a metal: a three-state surface site

Particles from a plating bath join a growing metal deposit. A surface site is free, loosely occupied or strongly occupied, and its occupation is stationary. Metal grows wherever no particle is strongly held; the deposit has no voids and engulfs every strongly held particle.

ys is the particle volume per bath volume, ds the rate of loose desorption, and ks the rate constant of loose adsorption divided by ds. ss is the rate from loosely to strongly held, and ws the growth velocity of metal on open area. es is the magnitude of the cathodic overpotential; the metal current grows as exp(As·es), the strong step as exp(Bs·es). rs is the strong-step rate at es = 0 divided by ds. els is the particle volume per site area in bath_to_deposit_ratio_linear_in_bath_content, but the particle radius in sphere_volume_per_square_site_area.
-/

open Real

namespace CodepositionOfParticlesWithAMetal

/-- The particle content ys of the bath, divided by the particle-to-metal volume ratio of the deposit, equals a straight line in ys. Its slope is ws/(els·ss), and its zero lies at ys = −(1 + ss/ds)/ks. -/
theorem bath_to_deposit_ratio_linear_in_bath_content (ds ss els ws ks ys : ℝ) (hds : 0 < ds) (hss : 0 < ss) (hels : 0 < els) (hws : 0 < ws)
    (hks : 0 < ks) (hys : 0 < ys) :
    ys / (els * ss * ks * ys * ds / (ws * (ks * ys * ds + ds + ss))) = ws / (els * ss) * (ys + (1 + ss / ds) / ks) := by
  field_simp
  ring

/-- The logarithm of the particle-to-metal volume ratio, taken without its constant prefactor, has the derivative Bs − As − Bs·r/(1 + ks·ys + r) with respect to the overpotential es, where r = rs·exp(Bs·es). -/
theorem log_slope_of_volume_ratio_in_overpotential (ks ys es As Bs rs : ℝ) (hks : 0 < ks) (hys : 0 < ys) (hes : 0 < es) (hAs : 0 < As)
    (hBs : 0 < Bs) (hrs : 0 < rs) :
    deriv (fun es ↦ log (exp ((Bs - As) * es) * ks * ys / (1 + ks * ys + rs * exp (Bs * es)))) es = Bs - As - Bs * rs * exp (Bs * es) / (1 + ks * ys + rs * exp (Bs * es)) := by
  have hder : HasDerivAt (fun es ↦ log (exp ((Bs - As) * es) * ks * ys / (1 + ks * ys + rs * exp (Bs * es)))) _ es :=
    (((((hasDerivAt_id' _).const_mul (Bs - As)).exp.mul_const ks).mul_const ys).fun_div ((((hasDerivAt_id' _).const_mul Bs).exp.const_mul rs).const_add (1 + ks * ys)) (by positivity)).log (by positivity)
  rw [hder.deriv]
  field_simp

/-- The logarithmic slope Bs − As − Bs·r/(1 + ks·ys + r) is zero when the ratio r of the strong-step rate to the loose desorption rate equals (Bs − As)(1 + ks·ys)/As. -/
theorem log_slope_zero_at_critical_rate_ratio (ks ys As Bs : ℝ) (hks : 0 < ks) (hys : 0 < ys) (hAs : 0 < As) (hBs : 0 < Bs)
    (hne : 1 + ks * ys + (Bs - As) * (1 + ks * ys) / As ≠ 0) :
    Bs - As - Bs * ((Bs - As) * (1 + ks * ys) / As) / (1 + ks * ys + (Bs - As) * (1 + ks * ys) / As) = 0 := by
  grind

/-- For a spherical particle of radius els on a square site of side 2·els, the particle volume divided by the site area is π·els/3. -/
theorem sphere_volume_per_square_site_area (els : ℝ) (hels : 0 < els) :
    4 * π * els ^ 3 / 3 / (4 * els ^ 2) = π * els / 3 := by
  field_simp

end CodepositionOfParticlesWithAMetal
